import Mathlib

/-!
# Dopant transient in continuously fed Czochralski growth

A crystal grows from a doped silicon melt while doped silicon is fed in at the same rate by mass, so the melt mass MM stays constant. The melt is well mixed, and the feed melts and mixes at once. There is no evaporation, no dopant from the crucible and no diffusion in the solid. w is the mass crystallised so far. Cm is the mass fraction of dopant in the melt at w, c0 is its value at w = 0, and cf is the mass fraction of dopant in the feed. kk is the constant segregation coefficient, the dopant mass fraction in the freezing solid divided by that in the melt, so the freezing solid has the mass fraction kk · Cm.
-/

open Real

namespace DopantTransientInContinuouslyFedCzochralski

/-- The melt concentration C(w) = cf/kk + (c0 − cf/kk) · exp(−kk · w/MM) satisfies the dopant balance MM · dC/dw = cf − kk · C at every crystallised mass w > 0. -/
theorem melt_concentration_satisfies_dopant_balance (w kk c0 cf MM Cm : ℝ) (hw : 0 < w) (hkk : 0 < kk) (hc0 : 0 < c0) (hcf : 0 < cf)
    (hMM : 0 < MM) (eCm : Cm = cf / kk + (c0 - cf / kk) * exp ((-kk) * w / MM)) :
    MM * deriv (fun w ↦ cf / kk + (c0 - cf / kk) * exp ((-kk) * w / MM)) w = cf - kk * Cm := by
  subst eCm
  have hder : HasDerivAt (fun w ↦ cf / kk + (c0 - cf / kk) * exp ((-kk) * w / MM)) _ w :=
    ((((hasDerivAt_id' _).const_mul (-kk)).div_const MM).exp.const_mul (c0 - cf / kk)).const_add (cf / kk)
  rw [hder.deriv]
  field_simp
  ring

/-- At zero crystallised mass, the formula for the melt concentration gives the starting value c0. -/
theorem melt_concentration_at_start (kk c0 cf MM : ℝ) (hkk : 0 < kk) (hc0 : 0 < c0) (hcf : 0 < cf) (hMM : 0 < MM) :
    cf / kk + (c0 - cf / kk) * exp ((-kk) * 0 / MM) = c0 := by
  norm_num

/-- With the melt concentration Cm given by the exponential formula, the dopant mass fraction in the freezing solid, kk · Cm, equals cf + (kk · c0 − cf) · exp(−kk · w/MM). -/
theorem solid_concentration_from_melt_concentration (w kk c0 cf MM Cm : ℝ) (hw : 0 < w) (hkk : 0 < kk) (hc0 : 0 < c0) (hcf : 0 < cf)
    (hMM : 0 < MM) (eCm : Cm = cf / kk + (c0 - cf / kk) * exp ((-kk) * w / MM)) :
    kk * Cm = cf + (kk * c0 - cf) * exp ((-kk) * w / MM) := by
  subst eCm
  field_simp

end DopantTransientInContinuouslyFedCzochralski
